import Mathlib

/-!
# Isothermal and adiabatic estimates for heat conduction through a layered cell

Heat flows steadily, without sources, through a layered cell with insulated sides and a uniform temperature on each end face.

Two layers, the first at the hot face: s1, s2 are thicknesses, g1, g2 conductivities integrated over the footprint, Th the total temperature drop. The interface temperature above the cold face is m, or mstar for layers in series. E is the volume integral of conductivity times squared temperature gradient.

Two columns: A1, A2 are areas, r1, r2 resistances times area, Qt the total heat current, Jstar column 1's share in parallel.

Two interface patches: conductances a1, a2 lead to the hot face, b1, b2 to the cold face. Kad is the cell's conductance without exchange between patches, Kiso with both at one temperature; sp = a1 + b1 + a2 + b2, ss = (a1 + b1)(a2 + b2).

Via and bump: Sv, Sb, St are via, bump and footprint areas, ov the via–bump overlap area. Resistance times area is rho for via with bump; die replacing via adds al, fill replacing bump adds be.
-/

open Real

namespace IsothermalAndAdiabaticEstimatesForHeat

/-- With the interface at the series temperature mstar, the integral of conductivity times squared temperature gradient over the two layers equals Th² divided by the series resistance s1/g1 + s2/g2. -/
theorem layer_integral_at_series_interface_temperature (g1 g2 s1 s2 Th mstar : ℝ) (hg1 : 0 < g1) (hg2 : 0 < g2) (hs1 : 0 < s1) (hs2 : 0 < s2)
    (hTh : 0 < Th) (emstar : mstar = Th * (s2 / g2) / (s1 / g1 + s2 / g2)) :
    g1 * (Th - mstar) ^ 2 / s1 + g2 * mstar ^ 2 / s2 = Th ^ 2 / (s1 / g1 + s2 / g2) := by
  subst emstar
  field_simp
  ring

/-- For an interface temperature m, the integral E equals its value for layers in series plus (m − mstar)² times the sum of the layer conductances g1/s1 and g2/s2. -/
theorem layer_integral_eq_series_value_add_square (g1 g2 s1 s2 m Th E mstar : ℝ) (hg1 : 0 < g1) (hg2 : 0 < g2) (hs1 : 0 < s1)
    (hs2 : 0 < s2) (hm : 0 < m) (hTh : 0 < Th)
    (eE : E = g1 * (Th - m) ^ 2 / s1 + g2 * m ^ 2 / s2)
    (emstar : mstar = Th * (s2 / g2) / (s1 / g1 + s2 / g2)) :
    E = Th ^ 2 / (s1 / g1 + s2 / g2) + (m - mstar) ^ 2 * (g1 / s1 + g2 / s2) := by
  subst emstar eE
  field_simp
  ring

/-- When column 1 carries Jstar and column 2 the rest of Qt, the sum of resistance times squared current over the two columns equals Qt² divided by the parallel conductance A1/r1 + A2/r2. -/
theorem column_integral_at_parallel_current_split (r1 r2 A1 A2 Qt Jstar : ℝ) (hr1 : 0 < r1) (hr2 : 0 < r2) (hA1 : 0 < A1) (hA2 : 0 < A2)
    (hQt : 0 < Qt) (eJstar : Jstar = Qt * (A1 / r1) / (A1 / r1 + A2 / r2)) :
    r1 * Jstar ^ 2 / A1 + r2 * (Qt - Jstar) ^ 2 / A2 = Qt ^ 2 / (A1 / r1 + A2 / r2) := by
  subst eJstar
  field_simp
  ring

/-- The conductance with both patches at one temperature exceeds the conductance without exchange between them by (a1·b2 − a2·b1)²/(ss·sp). -/
theorem isothermal_sub_adiabatic_conductance (a1 a2 b1 b2 Kad Kiso sp ss : ℝ) (ha1 : 0 < a1) (ha2 : 0 < a2) (hb1 : 0 < b1)
    (hb2 : 0 < b2) (eKad : Kad = a1 * b1 / (a1 + b1) + a2 * b2 / (a2 + b2))
    (eKiso : Kiso = (a1 + a2) * (b1 + b2) / (a1 + b1 + a2 + b2))
    (esp : sp = a1 + b1 + a2 + b2) (ess : ss = (a1 + b1) * (a2 + b2)) :
    Kiso - Kad = (a1 * b2 - a2 * b1) ^ 2 / (ss * sp) := by
  subst ess esp eKiso eKad
  field_simp
  ring

/-- The derivative of the total conductance of the four kinds of column in parallel, with respect to the overlap area ov of via and bump, is al·be·(2·rho + al + be) / (rho·(rho + al)·(rho + be)·(rho + al + be)). -/
theorem deriv_column_conductance_wrt_overlap (rho al be ov Sv Sb St : ℝ) (hrho : 0 < rho) (hal : 0 < al) (hbe : 0 < be) (hov : 0 < ov)
    (hSv : 0 < Sv) (hSb : 0 < Sb) (hSt : 0 < St) :
    deriv (fun ov ↦ ov / rho + (Sv - ov) / (rho + be) + (Sb - ov) / (rho + al) + (St - Sv - Sb + ov) / (rho + al + be)) ov = al * be * (2 * rho + al + be) / (rho * (rho + al) * (rho + be) * (rho + al + be)) := by
  have hder : HasDerivAt (fun ov ↦ ov / rho + (Sv - ov) / (rho + be) + (Sb - ov) / (rho + al) + (St - Sv - Sb + ov) / (rho + al + be)) _ ov :=
    ((((hasDerivAt_id' _).div_const rho).fun_add (((hasDerivAt_id' _).const_sub Sv).div_const (rho + be))).fun_add (((hasDerivAt_id' _).const_sub Sb).div_const (rho + al))).fun_add (((hasDerivAt_id' _).const_add (St - Sv - Sb)).div_const (rho + al + be))
  rw [hder.deriv]
  field_simp
  ring

end IsothermalAndAdiabaticEstimatesForHeat
